import Mathlib

/-!
# Opacity broadening of an emission feature in a uniform two-level plasma

A steady, uniform plasma of two-level ions (equal statistical weights, prescribed densities) is viewed along one ray, without scattering or light from behind. The upper level has density n2 and the lower level n2 + d. The cross-section for absorption and emission at one photon energy is a, and z is distance along the ray. A mode's mean photon number N obeys dN/dz = a[n2(N + 1) − (n2 + d)N].

A mode of optical depth τ emerges with brightness proportional to 1 − exp(−τ). With τ₀ the optical depth at line centre, the half maximum lies at optical depth ln[2/(1 + exp(−τ₀))], and u = exp(−τ₀/3). The variable t means τ₀ in the theorem on the half-maximum depth, and a single mode's τ in the theorem on relative gain.
-/

open Real

namespace OpacityBroadeningOfAnEmissionFeature

/-- For positive z, a, n2 and d, the photon number N(z) = (n2/d)(1 − exp(−a·d·z)) satisfies dN/dz = a[n2(N + 1) − (n2 + d)N], the balance of spontaneous and stimulated emission against absorption. -/
theorem photon_number_solves_transfer_equation (z a n2 d : ℝ) (hz : 0 < z) (ha : 0 < a) (hn2 : 0 < n2) (hd : 0 < d) :
    deriv (fun z ↦ n2 / d * (1 - exp ((-a) * d * z))) z = a * (n2 * (n2 / d * (1 - exp ((-a) * d * z)) + 1) - (n2 + d) * n2 / d * (1 - exp ((-a) * d * z))) := by
  have hder : HasDerivAt (fun z ↦ n2 / d * (1 - exp ((-a) * d * z))) _ z :=
    (((hasDerivAt_id' _).const_mul ((-a) * d)).exp.const_sub 1).const_mul (n2 / d)
  rw [hder.deriv]
  field_simp
  ring

/-- The brightness of a mode at one third of the peak optical depth relative to the line centre, (1 − u)/(1 − u³), equals 1/(1 + u + u²) for positive u with u³ ≠ 1. -/
theorem brightness_ratio_at_one_third_peak_depth (u : ℝ) (hu : 0 < u) (hne : 1 - u ^ 3 ≠ 0) :
    (1 - u) / (1 - u ^ 3) = 1 / (1 + u + u ^ 2) := by
  field_simp
  ring

/-- For peak optical depth t > 0, the derivative with respect to t of the half-maximum optical depth ln[2/(1 + exp(−t))] is 1/(1 + exp(t)). -/
theorem slope_of_half_maximum_optical_depth (t : ℝ) (ht : 0 < t) :
    deriv (fun t ↦ log (2 / (1 + exp (-t)))) t = 1 / (1 + exp t) := by
  have hder : HasDerivAt (fun t ↦ log (2 / (1 + exp (-t)))) _ t :=
    ((hasDerivAt_const _ 2).fun_div ((hasDerivAt_id' _).fun_neg.exp.const_add 1) (by positivity)).log (by positivity)
  rw [hder.deriv]
  simp only [Real.exp_add, Real.exp_sub, Real.exp_neg]
  field_simp
  ring

/-- For a mode of optical depth t > 0, the expression exp(−t)/(1 − exp(−t)) for its relative gain in brightness per unit optical depth equals 1/(exp(t) − 1). -/
theorem relative_gain_per_optical_depth_identity (t : ℝ) (ht : 0 < t) (hne : 1 - exp (-t) ≠ 0) (hne1 : exp t - 1 ≠ 0) :
    exp (-t) / (1 - exp (-t)) = 1 / (exp t - 1) := by
  simp only [Real.exp_add, Real.exp_sub, Real.exp_neg]
  field_simp

end OpacityBroadeningOfAnEmissionFeature
